import Mathlib

/-!
# Spin-orbit coupling in a Coulomb field: the regular approximation and the Pauli form

An electron at distance r from a point nucleus of charge Zs has potential energy V = −Zs/r. Units are atomic; cs is the speed of light. Eliminating the Dirac equation's small component gives the operator σ·p KEn σ·p + V, with KEn = cs²/(2cs²+en−V). Here en is the electron's energy measured from the rest energy, taken positive, as are r, cs and Zs. The zeroth-order regular approximation (ZORA) replaces KEn by KC = cs²/(2cs²−V); its spin-orbit term is xiC L·S. The length rs = Zs/(2cs²) is the distance where |V| = 2cs².

The Pauli operator is p²/2 + V + Zs L·S/(2cs²r³). For orbital angular momentum l ≥ 1, total angular momentum j = l−1/2 and reduced radial trial function r^(l+1)·exp(−ηr), its expectation value is taken as given: η²/2 − Zs·η/(l+1) − Zs·η³/(2cs²·l(2l+1)).
-/

open Real

namespace SpinOrbitCouplingInACoulomb

/-- For a positive energy en in the Coulomb field, the relative difference (KEn − KC)/KC between the Dirac and ZORA kinetic coefficients equals −en/(2cs² + en + Zs/r). -/
theorem relative_difference_of_dirac_and_zora_coefficients (r cs Zs en KC KEn : ℝ) (hr : 0 < r) (hcs : 0 < cs) (hZs : 0 < Zs) (hen : 0 < en)
    (eKC : KC = cs ^ 2 / (2 * cs ^ 2 + Zs / r))
    (eKEn : KEn = cs ^ 2 / (2 * cs ^ 2 + en + Zs / r)) :
    (KEn - KC) / KC = (-en) / (2 * cs ^ 2 + en + Zs / r) := by
  subst eKEn eKC
  field_simp
  ring

/-- In the Coulomb field, 2/r times the derivative with respect to r of the ZORA kinetic coefficient cs²/(2cs² + Zs/r) equals the spin-orbit function xiC = 2cs²·Zs/(r(2cs²·r + Zs)²). -/
theorem zora_spin_orbit_function_from_derivative_of_coefficient (r cs Zs xiC : ℝ) (hr : 0 < r) (hcs : 0 < cs) (hZs : 0 < Zs)
    (exiC : xiC = 2 * cs ^ 2 * Zs / (r * (2 * cs ^ 2 * r + Zs) ^ 2)) :
    2 * deriv (fun r ↦ cs ^ 2 / (2 * cs ^ 2 + Zs / r)) r / r = xiC := by
  subst exiC
  have hder : HasDerivAt (fun r ↦ cs ^ 2 / (2 * cs ^ 2 + Zs / r)) _ r :=
    (hasDerivAt_const _ (cs ^ 2)).fun_div (((hasDerivAt_const _ Zs).fun_div (hasDerivAt_id' _) (by positivity)).const_add (2 * cs ^ 2)) (by positivity)
  rw [hder.deriv]
  field_simp
  ring

/-- In terms of the length rs, the ZORA spin-orbit function of the Coulomb field is xiC = rs/(r(r + rs)²). -/
theorem zora_spin_orbit_function_in_terms_of_rs (r cs Zs rs xiC : ℝ) (hr : 0 < r) (hcs : 0 < cs) (hZs : 0 < Zs)
    (ers : rs = Zs / (2 * cs ^ 2))
    (exiC : xiC = 2 * cs ^ 2 * Zs / (r * (2 * cs ^ 2 * r + Zs) ^ 2)) :
    xiC = rs / (r * (r + rs) ^ 2) := by
  subst exiC ers
  field_simp

/-- In terms of the length rs, the ZORA kinetic coefficient of the Coulomb field is KC = r/(2(r + rs)). -/
theorem zora_kinetic_coefficient_in_terms_of_rs (r cs Zs KC rs : ℝ) (hr : 0 < r) (hcs : 0 < cs) (hZs : 0 < Zs)
    (eKC : KC = cs ^ 2 / (2 * cs ^ 2 + Zs / r)) (ers : rs = Zs / (2 * cs ^ 2)) :
    KC = r / (2 * (r + rs)) := by
  subst ers eKC
  field_simp

/-- For l = 1, j = 1/2 and the decay constant η = 3/(2rs), the expression for the Pauli trial energy equals −3cs²/2, whatever the positive nuclear charge Zs. -/
theorem pauli_p_half_trial_energy_at_eta_three_over_two_rs (cs Zs rs : ℝ) (hcs : 0 < cs) (hZs : 0 < Zs) (ers : rs = Zs / (2 * cs ^ 2)) :
    (3 / (2 * rs)) ^ 2 / 2 - Zs * (3 / (2 * rs)) / (1 + 1) - Zs * (3 / (2 * rs)) ^ 3 / (2 * cs ^ 2 * 1 * (2 * 1 + 1)) = (-3) * cs ^ 2 / 2 := by
  subst ers
  field_simp
  ring

end SpinOrbitCouplingInACoulomb
